import Mathlib

/-!
# Algebraic steps for the free-energy error of ring-polymer contraction

A particle at inverse temperature β feels two harmonic potentials: a stiff one of angular frequency W on the full ring polymer, and a soft one of angular frequency w on a contracted ring of 2n+1 beads. Put x = βħw, y = βħW and r = √(x² + y²). For infinitely many full-ring beads, the contraction error ΔF obeys −βΔF = Σ t_k over modes k > n, where t_k = ln(1 + x²/((2πk)² + y²)) lies between x²/(4π²k² + r²) and x²/(4π²k² − π²). These results are taken as given; the theorems are algebraic steps in evaluating and bounding the sum.

In the first theorem, u is x, z is y, and v is the mode index k. In the other two, z is k − 1. In the third, u is r. All variables are real and positive.
-/

open Real

namespace AlgebraicStepsForTheFreeEnergy

/-- The argument of the logarithm for mode k, 1 + x²/((2πk)² + y²), equals the ratio of 1 + (x² + y²)/(2πk)² to 1 + y²/(2πk)². -/
theorem mode_log_argument_eq_ratio_of_euler_factors (z u v : ℝ) (hz : 0 < z) (hu : 0 < u) (hv : 0 < v) :
    1 + u ^ 2 / ((2 * π * v) ^ 2 + z ^ 2) = (1 + (u ^ 2 + z ^ 2) / (2 * π * v) ^ 2) / (1 + z ^ 2 / (2 * π * v) ^ 2) := by
  field_simp
  ring

/-- For k = z + 1 > 1, the upper bound on t_k divided by x², namely 1/(4π²k² − π²), equals the difference 1/(k − 1/2) − 1/(k + 1/2) divided by 4π². -/
theorem mode_upper_bound_partial_fractions (z : ℝ) (hz : 0 < z) (hne : 4 * π ^ 2 * (z + 1) ^ 2 - π ^ 2 ≠ 0) :
    1 / (4 * π ^ 2 * (z + 1) ^ 2 - π ^ 2) = (1 / (z + 1 / 2) - 1 / (z + 3 / 2)) / (4 * π ^ 2) := by
  grind

/-- For k = z + 1 > 1, the gap between the upper and lower bounds on t_k, divided by x², is 1/(4π²k² − π²) − 1/(4π²k² + r²) = (π² + r²)/((4π²k² − π²)(4π²k² + r²)). -/
theorem gap_between_mode_bounds_as_single_fraction (z u : ℝ) (hz : 0 < z) (hu : 0 < u) (hne : 4 * π ^ 2 * (z + 1) ^ 2 - π ^ 2 ≠ 0)
    (hne1 : (4 * π ^ 2 * (z + 1) ^ 2 - π ^ 2) * (4 * π ^ 2 * (z + 1) ^ 2 + u ^ 2) ≠ 0) :
    1 / (4 * π ^ 2 * (z + 1) ^ 2 - π ^ 2) - 1 / (4 * π ^ 2 * (z + 1) ^ 2 + u ^ 2) = (π ^ 2 + u ^ 2) / ((4 * π ^ 2 * (z + 1) ^ 2 - π ^ 2) * (4 * π ^ 2 * (z + 1) ^ 2 + u ^ 2)) := by
  grind

end AlgebraicStepsForTheFreeEnergy
